import Mathlib

/-!
# Transmission envelopes of a weakly absorbing film on glass

Light falls at normal incidence from air on a uniform, weakly absorbing film of refractive index n on thick, transparent glass of index s, with air behind and n > s ≥ 1. Interference within the glass averages out. The single-pass intensity factor of the film is x = exp(−αd), with absorption coefficient α and film thickness d. With φ the round-trip phase in the film, the transmission T is taken to obey

1/T = [(n + 1)³(n + s²)/x + (n − 1)³(n − s²)x − 2(n² − 1)(n² − s²) cos φ] / (16n²s).

The upper envelope of T belongs to cos φ = +1, the lower to cos φ = −1. De stands for (n² − 1)(n² − s²)/(4n²s).
-/

open Real

namespace TransmissionEnvelopesOfAWeaklyAbsorbing

/-- The reciprocal of the transmission on the lower envelope minus that on the upper envelope equals De, an expression in the film and glass indices without the absorption factor x. -/
theorem reciprocal_envelope_difference_eq (n s x De : ℝ) (hn : 0 < n) (hs : 0 < s) (hx : 0 < x)
    (eDe : De = (n ^ 2 - 1) * (n ^ 2 - s ^ 2) / (4 * n ^ 2 * s)) :
    ((n + 1) ^ 3 * (n + s ^ 2) / x + (n - 1) ^ 3 * (n - s ^ 2) * x - 2 * (n ^ 2 - 1) * (n ^ 2 - s ^ 2) * (-1)) / (16 * n ^ 2 * s) - ((n + 1) ^ 3 * (n + s ^ 2) / x + (n - 1) ^ 3 * (n - s ^ 2) * x - 2 * (n ^ 2 - 1) * (n ^ 2 - s ^ 2) * 1) / (16 * n ^ 2 * s) = De := by
  subst eDe
  ring

/-- The derivative of (n² − 1)(n² − s²)/(4n²s) with respect to the glass index s, at fixed film index n, is −(n² − 1)(n² + s²)/(4n²s²). -/
theorem deriv_reciprocal_envelope_difference_glass_index (n s : ℝ) (hn : 0 < n) (hs : 0 < s) :
    deriv (fun s ↦ (n ^ 2 - 1) * (n ^ 2 - s ^ 2) / (4 * n ^ 2 * s)) s = (-(n ^ 2 - 1)) * (n ^ 2 + s ^ 2) / (4 * n ^ 2 * s ^ 2) := by
  have hder : HasDerivAt (fun s ↦ (n ^ 2 - 1) * (n ^ 2 - s ^ 2) / (4 * n ^ 2 * s)) _ s :=
    ((((hasDerivAt_id' _).fun_pow 2).const_sub (n ^ 2)).const_mul (n ^ 2 - 1)).fun_div ((hasDerivAt_id' _).const_mul (4 * n ^ 2)) (by positivity)
  rw [hder.deriv]
  field_simp
  ring

/-- For a film without absorption (x = 1), the reciprocal of the transmission on the upper envelope is (s² + 1)/(2s), whatever the film index. -/
theorem reciprocal_upper_envelope_without_absorption (n s : ℝ) (hn : 0 < n) (hs : 0 < s) :
    ((n + 1) ^ 3 * (n + s ^ 2) / 1 + (n - 1) ^ 3 * (n - s ^ 2) * 1 - 2 * (n ^ 2 - 1) * (n ^ 2 - s ^ 2) * 1) / (16 * n ^ 2 * s) = (s ^ 2 + 1) / (2 * s) := by
  field_simp
  ring

end TransmissionEnvelopesOfAWeaklyAbsorbing
